import Mathlib

/-!
# Decay modes of excess interstitials in a silicon film between two imperfect oxide sinks

A silicon film of thickness d lies between two oxides, with the top interface at depth x = 0 and the buried one at x = d. Excess interstitials diffuse with constant diffusivity D and are removed only at the interfaces, at a rate per unit area equal to the local excess times a positive recombination velocity, k₁ (top) or k₂ (buried). The sink parameters h1 = k₁/D and h2 = k₂/D are inverse lengths. A mode with wave number q > 0 decays as exp(−Dq²t). Its profile X(x) = cos(qx) + (h1/q) sin(qx) meets the top condition X′(0) = h1·X(0). The buried interface requires X′(d) + h2·X(d) = 0, which is equivalent to sin θ(q) = 0 for the phase function θ(q) = qd − arctan(h1/q) − arctan(h2/q). In both theorems q, d, h1 and h2 are positive.
-/

open Real

namespace DecayModesOfExcessInterstitialsIn

/-- For the profile X(x) = cos(qx) + (h1/q) sin(qx), q times the buried-interface expression X′(d) + h2·X(d), with X′ the derivative in x, equals q(h1 + h2) cos(qd) − (q² − h1·h2) sin(qd). -/
theorem buried_boundary_expression_eq_mode_equation_expression (q d h1 h2 : ℝ) (hq : 0 < q) (hd : 0 < d) (hh1 : 0 < h1) (hh2 : 0 < h2) :
    q * (deriv (fun x ↦ cos (q * x) + h1 / q * sin (q * x)) d + h2 * (cos (q * d) + h1 / q * sin (q * d))) = q * (h1 + h2) * cos (q * d) - (q ^ 2 - h1 * h2) * sin (q * d) := by
  have hder : HasDerivAt (fun x ↦ cos (q * x) + h1 / q * sin (q * x)) _ d :=
    ((hasDerivAt_id' _).const_mul q).cos.fun_add (((hasDerivAt_id' _).const_mul q).sin.const_mul (h1 / q))
  rw [hder.deriv]
  field_simp
  ring

/-- The derivative of the phase function θ(q) = qd − arctan(h1/q) − arctan(h2/q) with respect to the wave number q is d + h1/(q² + h1²) + h2/(q² + h2²). -/
theorem phase_function_deriv_wave_number (q d h1 h2 : ℝ) (hq : 0 < q) (hd : 0 < d) (hh1 : 0 < h1) (hh2 : 0 < h2) :
    deriv (fun q ↦ q * d - arctan (h1 / q) - arctan (h2 / q)) q = d + h1 / (q ^ 2 + h1 ^ 2) + h2 / (q ^ 2 + h2 ^ 2) := by
  have hder : HasDerivAt (fun q ↦ q * d - arctan (h1 / q) - arctan (h2 / q)) _ q :=
    (((hasDerivAt_id' _).mul_const d).fun_sub ((hasDerivAt_const _ h1).fun_div (hasDerivAt_id' _) (by positivity)).arctan).fun_sub ((hasDerivAt_const _ h2).fun_div (hasDerivAt_id' _) (by positivity)).arctan
  rw [hder.deriv]
  field_simp
  ring

end DecayModesOfExcessInterstitialsIn
